import Mathlib

/-!
# Constraint balance in an amorphous network with partly active angular conditions

A three-dimensional amorphous network has three degrees of freedom per atom. Every atom has at least two bonds; two bonds are not collinear, and three or more span space. All bond lengths are fixed to first order, which gives r/2 constraints per atom, where r is the mean coordination (bonds per atom). The independent angular conditions number 2r − 3 per atom, and f is the fraction of them, over the whole network, that is active, meaning fixed to first order. The total number of constraints per atom is nc = r/2 + f(2r − 3). The network is called isostatic when this number is 3. The critical mean coordination at given f is rc = 6(1 + f)/(1 + 4f), and the critical active fraction at given r is fc = (6 − r)/(2(2r − 3)).
-/

open Real

namespace ConstraintBalanceInAnAmorphousNetwork

/-- At the critical mean coordination rc, the length and active angular constraints together number three per atom. -/
theorem constraints_per_atom_eq_three_at_critical_coordination (f rc : ℝ) (hf : 0 < f) (erc : rc = 6 * (1 + f) / (1 + 4 * f)) :
    rc / 2 + f * (2 * rc - 3) = 3 := by
  subst erc
  field_simp
  ring

/-- The number of independent angular conditions per atom at the critical coordination, 2rc − 3, multiplied by 1 + 4f equals 9. -/
theorem critical_coordination_product_eq_nine (f rc : ℝ) (hf : 0 < f) (erc : rc = 6 * (1 + f) / (1 + 4 * f)) :
    (2 * rc - 3) * (1 + 4 * f) = 9 := by
  subst erc
  field_simp
  ring

/-- The number of constraints per atom minus three equals (1 + 4f)/2 times the difference between the mean coordination and its critical value. -/
theorem constraint_surplus_eq_coordination_distance (f r nc rc : ℝ) (hf : 0 < f) (hr : 0 < r) (enc : nc = r / 2 + f * (2 * r - 3))
    (erc : rc = 6 * (1 + f) / (1 + 4 * f)) :
    nc - 3 = (1 + 4 * f) * (r - rc) / 2 := by
  subst erc enc
  field_simp
  ring

/-- The number of constraints per atom minus three equals the number of independent angular conditions per atom, 2r − 3, times the difference between the active fraction and its critical value. -/
theorem constraint_surplus_eq_active_fraction_distance (f r fc nc : ℝ) (hf : 0 < f) (hr : 0 < r) (hne : 2 * (2 * r - 3) ≠ 0)
    (efc : fc = (6 - r) / (2 * (2 * r - 3))) (enc : nc = r / 2 + f * (2 * r - 3)) :
    nc - 3 = (2 * r - 3) * (f - fc) := by
  subst enc efc
  grind

end ConstraintBalanceInAnAmorphousNetwork
